import Mathlib

/-!
# Randomisation variance of a difference of arm means in a split wafer lot

A wafer lot is split between etch settings 1 and 0, all splits with the prescribed arm sizes being equally likely. Each wafer has a fixed residual film thickness under each setting. The effect estimate is the setting-1 mean minus the setting-0 mean. M is the lot size; m wafers receive setting 1.

For three wafers, p1, p2, p3 are the thicknesses under setting 1 and q1, q2, q3 those under setting 0, with means pm, qm, variances SP, SQ and covariance SPQ. ST is the variance of the individual effects p1 − q1, p2 − q2, p3 − q3. These variances and the covariance have divisor 2. The estimates e1, e2, e3 arise when only wafer 1, 2 or 3, respectively, receives setting 1.

For four wafers unaffected by the setting, p1, p2, p3, p4 are the thicknesses, p4m their mean and S4 their variance (divisor 3).
-/

open Real

namespace RandomisationVarianceOfADifferenceOf

/-- For four wafers unaffected by the setting and split two and two, the mean square of the difference of arm means over all splits is 4·S4/4, four times the thickness variance divided by the lot size. -/
theorem no_effect_variance_four_wafers_equal_arms (p1 p2 p3 p4 p4m S4 : ℝ) (ep4m : p4m = (p1 + p2 + p3 + p4) / 4)
    (eS4 : S4 = ((p1 - p4m) ^ 2 + (p2 - p4m) ^ 2 + (p3 - p4m) ^ 2 + (p4 - p4m) ^ 2) / 3) :
    ((p1 + p2 - p3 - p4) ^ 2 + (p1 + p3 - p2 - p4) ^ 2 + (p1 + p4 - p2 - p3) ^ 2) / 12 = 4 * S4 / 4 := by
  subst eS4 ep4m
  ring

/-- The probability m(m − 1)/(M(M − 1)) that two given distinct wafers both receive setting 1, minus the product m²/M² of their separate probabilities, equals −m(M − m)/(M²(M − 1)). This difference is the covariance of their assignment indicators. -/
theorem assignment_indicator_covariance_identity (M m : ℝ) (hM : 0 < M) (hm : 0 < m) (hne : M * (M - 1) ≠ 0) (hne1 : M ^ 2 * (M - 1) ≠ 0) :
    m * (m - 1) / (M * (M - 1)) - m ^ 2 / M ^ 2 = (-m) * (M - m) / (M ^ 2 * (M - 1)) := by
  grind

/-- For three wafers, one at setting 1 and two at setting 0, the product of the two arm means averaged over the three splits, minus pm·qm, equals −SPQ/3. This is the covariance of the arm means. -/
theorem arm_means_covariance_three_wafers (p1 p2 p3 q1 q2 q3 pm qm SPQ : ℝ) (epm : pm = (p1 + p2 + p3) / 3)
    (eqm : qm = (q1 + q2 + q3) / 3)
    (eSPQ : SPQ = ((p1 - pm) * (q1 - qm) + (p2 - pm) * (q2 - qm) + (p3 - pm) * (q3 - qm)) / 2) :
    (p1 * (q2 + q3) / 2 + p2 * (q1 + q3) / 2 + p3 * (q1 + q2) / 2) / 3 - pm * qm = (-SPQ) / 3 := by
  subst eSPQ eqm epm
  ring

/-- For three wafers, one at setting 1 and two at setting 0, the mean squared deviation of the estimate from the mean effect pm − qm over the three splits is SP + SQ/2 − ST/3. This is Neyman's variance for these arm sizes. -/
theorem neyman_variance_three_wafers (p1 p2 p3 q1 q2 q3 pm SP qm SQ ST e1 e2 e3 : ℝ) (epm : pm = (p1 + p2 + p3) / 3)
    (eSP : SP = ((p1 - pm) ^ 2 + (p2 - pm) ^ 2 + (p3 - pm) ^ 2) / 2)
    (eqm : qm = (q1 + q2 + q3) / 3)
    (eSQ : SQ = ((q1 - qm) ^ 2 + (q2 - qm) ^ 2 + (q3 - qm) ^ 2) / 2)
    (eST : ST = ((p1 - q1 - pm + qm) ^ 2 + (p2 - q2 - pm + qm) ^ 2 + (p3 - q3 - pm + qm) ^ 2) / 2)
    (ee1 : e1 = p1 - (q2 + q3) / 2) (ee2 : e2 = p2 - (q1 + q3) / 2)
    (ee3 : e3 = p3 - (q1 + q2) / 2) :
    ((e1 - pm + qm) ^ 2 + (e2 - pm + qm) ^ 2 + (e3 - pm + qm) ^ 2) / 3 = SP + SQ / 2 - ST / 3 := by
  subst ee3 ee2 ee1 eST eSQ eqm eSP epm
  ring

end RandomisationVarianceOfADifferenceOf
